import Mathlib

/-!
# Forward-Voltage Slopes and Uniform Warm-Up of a p-i-n Diode

A p-i-n diode is modelled as a junction in series with a temperature-independent resistance-area product rr. At current density jj and temperature tt its forward voltage is e1 − cc·tt·log(jx/jj) + rr·jj. Here e1 = E_g/e is the band gap over the elementary charge, cc = ηk_B/e contains the constant ideality factor η, and jx is the constant current prefactor.

In the warm-up theorem, the die has a uniform temperature, starts at the coolant temperature t1 and carries a constant current density J₀. The time is x, and tw is the die temperature at that time. With cooling coefficient H per area, heat capacity C per volume, thickness h and α = cc·log(jx/J₀), the rate constant is hh = (H + αJ₀)/(Ch). There e1 has another meaning: (H·t1 + J₀(E_g/e + rr·J₀))/(Ch), in kelvin per unit time.
-/

open Real

namespace ForwardVoltageSlopesAndUniformWarm

/-- At fixed current density, the negative of the derivative of the forward voltage with respect to temperature is cc·log(jx/jj). -/
theorem neg_deriv_forward_voltage_wrt_temperature (e1 cc jj rr tt jx : ℝ) (he1 : 0 < e1) (hcc : 0 < cc) (hjj : 0 < jj) (hrr : 0 < rr)
    (htt : 0 < tt) (hjx : 0 < jx) :
    -deriv (fun tt ↦ e1 - cc * tt * log (jx / jj) + rr * jj) tt = cc * log (jx / jj) := by
  have hder : HasDerivAt (fun tt ↦ e1 - cc * tt * log (jx / jj) + rr * jj) _ tt :=
    ((((hasDerivAt_id' _).const_mul cc).mul_const (log (jx / jj))).const_sub e1).add_const (rr * jj)
  rw [hder.deriv]
  ring

/-- At fixed temperature, the derivative of the forward voltage with respect to current density is the series term rr plus the junction term cc·tt/jj. -/
theorem deriv_forward_voltage_wrt_current_density (e1 cc jj rr tt jx : ℝ) (he1 : 0 < e1) (hcc : 0 < cc) (hjj : 0 < jj) (hrr : 0 < rr)
    (htt : 0 < tt) (hjx : 0 < jx) :
    deriv (fun jj ↦ e1 - cc * tt * log (jx / jj) + rr * jj) jj = rr + cc * tt / jj := by
  have hder : HasDerivAt (fun jj ↦ e1 - cc * tt * log (jx / jj) + rr * jj) _ jj :=
    (((((hasDerivAt_const _ jx).fun_div (hasDerivAt_id' _) (by positivity)).log (by positivity)).const_mul (cc * tt)).const_sub e1).fun_add ((hasDerivAt_id' _).const_mul rr)
  rw [hder.deriv]
  field_simp
  ring

/-- The exponential temperature curve with rate constant hh and final temperature e1/hh satisfies the linear heat balance of the die: its time derivative is e1 − hh·tw. -/
theorem exponential_warm_up_satisfies_heat_balance (x e1 hh t1 tw : ℝ) (hx : 0 < x) (he1 : 0 < e1) (hhh : 0 < hh) (ht1 : 0 < t1)
    (etw : tw = e1 / hh - (e1 / hh - t1) * exp ((-hh) * x)) :
    deriv (fun x ↦ e1 / hh - (e1 / hh - t1) * exp ((-hh) * x)) x = e1 - hh * tw := by
  subst etw
  have hder : HasDerivAt (fun x ↦ e1 / hh - (e1 / hh - t1) * exp ((-hh) * x)) _ x :=
    (((hasDerivAt_id' _).const_mul (-hh)).exp.const_mul (e1 / hh - t1)).const_sub (e1 / hh)
  rw [hder.deriv]
  field_simp
  ring

end ForwardVoltageSlopesAndUniformWarm
